import Mathlib

/-!
# Zero-order desorption from a two-phase water adlayer

Water molecules on Pt(111) form islands in a dilute phase and desorb without readsorption. The adlayer is a mean-field lattice gas in internal equilibrium, with at most one molecule per site and the same constant sticking coefficient on both phases. An isolated molecule has desorption energy E₀. Each site has z neighbours, and a neighbouring pair has energy −|w|.

In the first two theorems, y is the coverage (molecules per site), p = E₀/(k_BT) and g = z|w|/(k_BT). There f is the free energy per site divided by k_BT, and om is the grand potential per site divided by k_BT, taken at the chemical potential μ = −E₀ − z|w|/2.

In the third theorem, p = E₀ and g = z|w| are the energies themselves, and x = 1/(k_BT). The product of exponentials is the desorption rate per site at coexistence divided by the temperature-independent prefactor ν.
-/

open Real

namespace ZeroOrderDesorptionFromATwo

/-- Subtracting μy/(k_BT), with μ = −E₀ − z|w|/2, from the reduced mean-field free energy f gives the reduced grand potential om. -/
theorem grand_potential_from_free_energy (y p g f om : ℝ) (hy : 0 < y) (hp : 0 < p) (hg : 0 < g)
    (ef : f = (-p) * y - g * y ^ 2 / 2 + y * log y + (1 - y) * log (1 - y))
    (eom : om = g * y * (1 - y) / 2 + y * log y + (1 - y) * log (1 - y)) :
    f + (p + g / 2) * y = om := by
  subst eom ef
  ring

/-- At the chemical potential −E₀ − z|w|/2, the grand potential per site has the same value at coverage y and at coverage 1 − y. -/
theorem grand_potential_symmetric_in_coverage (y g om : ℝ) (hy : 0 < y) (hg : 0 < g)
    (eom : om = g * y * (1 - y) / 2 + y * log y + (1 - y) * log (1 - y)) :
    om = g * (1 - y) * (1 - (1 - y)) / 2 + (1 - y) * log (1 - y) + (1 - (1 - y)) * log (1 - (1 - y)) := by
  subst eom
  ring

/-- The activation energy of the desorption rate at coexistence, defined as minus the derivative of the rate's logarithm with respect to 1/(k_BT), is E₀ + z|w|/2. -/
theorem activation_energy_at_coexistence (p g x : ℝ) (hp : 0 < p) (hg : 0 < g) (hx : 0 < x) :
    -deriv (fun x ↦ log (exp ((-x) * p) * exp ((-x) * g / 2))) x = p + g / 2 := by
  have hder : HasDerivAt (fun x ↦ log (exp ((-x) * p) * exp ((-x) * g / 2))) _ x :=
    (((hasDerivAt_id' _).fun_neg.mul_const p).exp.fun_mul (((hasDerivAt_id' _).fun_neg.mul_const g).div_const 2).exp).log (by positivity)
  rw [hder.deriv]
  field_simp
  ring

end ZeroOrderDesorptionFromATwo
